import Mathlib

/-!
# Algebraic steps in the gradient expansion of the exchange free energy at finite temperature

The exchange free energy (Fock term) of noninteracting, nonrelativistic, spin-unpolarised electrons at temperature Ts > 0 is expanded to second order in gradients of the local chemical potential m (Hartree units, k_B = 1). The density n is smooth and periodic, so integration by parts leaves no surface terms. For m < 0 the density matrix is a series of Wigner–Kirkwood kernels. The parameters a and b of two kernels are positive integer multiples of 1/Ts; up to sign, this pair contributes exp[(a+b)m]/(2π²√(ab)(a+b)) times the bracket {1 + [(a²+b²)/12 + ab/36]∇²m + (a³+b³)|∇m|²/24}.

N1, N2, N3 are the first three m-derivatives of the uniform-gas density N(m), and δn = N2∇²m/12 + N3|∇m|²/24 is the density's gradient correction. The local Fermi wavevector is kf = (3π²n)^(1/3), the reduced temperature is t = 2Ts/kf², and the reduced gradient is s = |∇n|/(2·kf·n).
-/

open Real

namespace AlgebraicStepsInTheGradientExpansion

/-- For positive a and b, the coefficient of |∇m|² in the bracket of a pair of kernels, once integration by parts has replaced ∇²m by −(a+b)|∇m|², equals −(a+b)[(a²+b²)/24 + 5ab/72]. -/
theorem pair_gradient_coefficient_has_factor_a_add_b (a b : ℝ) (ha : 0 < a) (hb : 0 < b) :
    (a ^ 3 + b ^ 3) / 24 - (a + b) * ((a ^ 2 + b ^ 2) / 12 + a * b / 36) = (-(a + b)) * ((a ^ 2 + b ^ 2) / 24 + 5 * a * b / 72) := by
  ring

/-- For positive N1, N2, N3, the coefficient N1·N3/12 + 5·N2²/72 of π|∇m|² in the exchange free energy and the contribution −(N2² + N1·N3)/12 + N1·N3/24 from the density correction term π·N1·δn add up to −(N2² − 3·N1·N3)/72. -/
theorem gradient_coefficient_with_density_correction (N1 N2 N3 : ℝ) (hN1 : 0 < N1) (hN2 : 0 < N2) (hN3 : 0 < N3) :
    N1 * N3 / 12 + 5 * N2 ^ 2 / 72 - (N2 ^ 2 + N1 * N3) / 12 + N1 * N3 / 24 = (-(N2 ^ 2 - 3 * N1 * N3)) / 72 := by
  ring

/-- The prefactor (π/72)·4·kf²·n²/Ts² of the s² term, with n = kf³/(3π²), divided by the magnitude kf⁴/(4π³) of the ground-state local exchange energy density, equals (8/81)/t², where t = 2Ts/kf². -/
theorem reduced_gradient_prefactor_eq_8_div_81_over_t_sq (kf Ts : ℝ) (hkf : 0 < kf) (hTs : 0 < Ts) :
    π / 72 * 4 * kf ^ 2 * (kf ^ 3 / (3 * π ^ 2)) ^ 2 / Ts ^ 2 / (kf ^ 4 / (4 * π ^ 3)) = 8 / 81 / (2 * Ts / kf ^ 2) ^ 2 := by
  field_simp
  ring

end AlgebraicStepsInTheGradientExpansion
